import Mathlib

/-!
# Phase locking of two coupled lasers: the growth-rate cubic

Two identical laser cavities with real coupling η > 0 are locked at equal amplitudes, in phase or in antiphase. Time is in photon lifetimes, and η is the coupling rate times the photon lifetime. Let u and z be the small differences (laser 2 minus laser 1) in relative amplitude and in Z, where 2Z is the fractional excess of gain over loss. Let φ be the small deviation of the phase difference from its locked value, 0 or π. The linearised equations are u′ = z + Kφ, φ′ = −az − Ku, z′ = −gz − wu, with K = 2η in phase and K = −2η in antiphase. Here a is the linewidth enhancement factor, q the pump above threshold, T the carrier lifetime divided by the photon lifetime, g = (1 + 2q)/T and w = 2q/T. The growth rates are the roots of the cubic x³ + gx² + (K² + w)x + gK² − awK.
-/

open Real

namespace PhaseLockingOfTwoCoupledLasers

/-- For the growth-rate cubic, the product of the coefficients of x² and x, minus the constant term, equals w(g + aK). -/
theorem routh_hurwitz_combination_factors (a q T K g w : ℝ) (ha : 0 < a) (hq : 0 < q) (hT : 0 < T) (eg : g = (1 + 2 * q) / T)
    (ew : w = 2 * q / T) :
    g * (K ^ 2 + w) - (g * K ^ 2 - a * w * K) = w * (g + a * K) := by
  subst ew eg
  ring

/-- At the antiphase stability limit η = (1 + 2q)/(2aT), where K = −g/a, the growth-rate cubic equals (x + g)(x² + (g/a)² + w). -/
theorem growth_rate_cubic_factors_at_antiphase_limit (a q T x g w : ℝ) (ha : 0 < a) (hq : 0 < q) (hT : 0 < T) (eg : g = (1 + 2 * q) / T)
    (ew : w = 2 * q / T) :
    x ^ 3 + (1 + 2 * q) / T * x ^ 2 + (((-2) * (1 + 2 * q) / (2 * a * T)) ^ 2 + 2 * q / T) * x + (1 + 2 * q) / T * ((-2) * (1 + 2 * q) / (2 * a * T)) ^ 2 - a * (2 * q / T) * ((-2) * (1 + 2 * q) / (2 * a * T)) = (x + g) * (x ^ 2 + (g / a) ^ 2 + w) := by
  subst ew eg
  field_simp
  ring

end PhaseLockingOfTwoCoupledLasers
